import Mathlib

/-!
# Electron-phonon mass enhancement in a band of finite width

Electrons in a band with constant density of states from −b to a (width w, energies measured from the uncoupled chemical potential) couple with dimensionless strength l to an Einstein phonon of frequency u (ħ=1, zero temperature, no vertex corrections). The phonon kernel is Λ(ν)=l·u²/(ν²+u²). With self-energy Σ, the mass enhancement Z(0)−1=−Σ′(0) is the integral over imaginary-axis frequencies x>0 of a weight times θ(x), the fraction of the propagator's Lorentzian inside the band. Wrongly setting θ=1 gives the enhancement l. In L, minus the real part of the propagator integrated over the band, u instead denotes the renormalised imaginary-axis frequency. The differentiation variable y is the energy shift (even part of Σ minus the chemical-potential change) in L, the external imaginary-axis frequency in the weight, and the real frequency in Σ.
-/

open Real

namespace ElectronPhononMassEnhancementInA

/-- The derivative of L = ½·ln[(u² + (a + y)²)/(u² + (b − y)²)] with respect to the energy shift y, at y = 0, is a/(u² + a²) + b/(u² + b²). Here u is the renormalised imaginary-axis frequency. -/
theorem band_integral_derivative_in_energy_shift (u a b : ℝ) (hu : 0 < u) (ha : 0 < a) (hb : 0 < b) (hne : u ^ 2 + (b - 0) ^ 2 ≠ 0) :
    deriv (fun y ↦ log ((u ^ 2 + (a + y) ^ 2) / (u ^ 2 + (b - y) ^ 2)) / 2) 0 = a / (u ^ 2 + a ^ 2) + b / (u ^ 2 + b ^ 2) := by
  have hder : HasDerivAt (fun y ↦ log ((u ^ 2 + (a + y) ^ 2) / (u ^ 2 + (b - y) ^ 2)) / 2) _ 0 :=
    ((((((hasDerivAt_id' _).const_add a).fun_pow 2).const_add (u ^ 2)).fun_div ((((hasDerivAt_id' _).const_sub b).fun_pow 2).const_add (u ^ 2)) (by positivity)).log (by positivity)).div_const 2
  rw [hder.deriv]
  field_simp
  ring

/-- Half the derivative of the folded kernel Λ(y − x) − Λ(y + x) with respect to the external frequency y, at y = 0, is 2·l·u²·x/(x² + u²)², the weight of θ(x) in the mass enhancement. -/
theorem mass_weight_from_folded_kernel_slope (x u l : ℝ) (hx : 0 < x) (hu : 0 < u) (hl : 0 < l) (hne : (0 - x) ^ 2 + u ^ 2 ≠ 0)
    (hne1 : (0 + x) ^ 2 + u ^ 2 ≠ 0) :
    deriv (fun y ↦ l * u ^ 2 / ((y - x) ^ 2 + u ^ 2) - l * u ^ 2 / ((y + x) ^ 2 + u ^ 2)) 0 / 2 = 2 * l * u ^ 2 * x / (x ^ 2 + u ^ 2) ^ 2 := by
  have hder : HasDerivAt (fun y ↦ l * u ^ 2 / ((y - x) ^ 2 + u ^ 2) - l * u ^ 2 / ((y + x) ^ 2 + u ^ 2)) _ 0 :=
    ((hasDerivAt_const _ (l * u ^ 2)).fun_div ((((hasDerivAt_id' _).sub_const x).fun_pow 2).add_const (u ^ 2)) (by positivity)).fun_sub ((hasDerivAt_const _ (l * u ^ 2)).fun_div ((((hasDerivAt_id' _).add_const x).fun_pow 2).add_const (u ^ 2)) (by positivity))
  rw [hder.deriv]
  ring

/-- The first-order self-energy Σ(y) = (l·u/2)·[ln((u − y)/(a + u − y)) + ln((b + u + y)/(u + y))] has the slope −(l/2)·[a/(a + u) + b/(b + u)] at real frequency y = 0. -/
theorem first_order_self_energy_slope_at_zero (u a b l : ℝ) (hu : 0 < u) (ha : 0 < a) (hb : 0 < b) (hl : 0 < l) (hne : a + u - 0 ≠ 0)
    (hne1 : u + 0 ≠ 0) :
    deriv (fun y ↦ l * u / 2 * (log ((u - y) / (a + u - y)) + log ((b + u + y) / (u + y)))) 0 = (-l) / 2 * (a / (a + u) + b / (b + u)) := by
  have hder : HasDerivAt (fun y ↦ l * u / 2 * (log ((u - y) / (a + u - y)) + log ((b + u + y) / (u + y)))) _ 0 :=
    (((((hasDerivAt_id' _).const_sub u).fun_div ((hasDerivAt_id' _).const_sub (a + u)) (by positivity)).log (by positivity)).fun_add ((((hasDerivAt_id' _).const_add (b + u)).fun_div ((hasDerivAt_id' _).const_add u) (by positivity)).log (by positivity))).const_mul (l * u / 2)
  rw [hder.deriv]
  grind

/-- The wrong enhancement l exceeds l·w/(w + 2u), the expression for the upper bound on the enhancement in a band of width w, by 2·l·u/(w + 2u). -/
theorem wrong_enhancement_minus_finite_band_bound (u w l : ℝ) (hu : 0 < u) (hw : 0 < w) (hl : 0 < l) :
    l - l * w / (w + 2 * u) = 2 * l * u / (w + 2 * u) := by
  field_simp
  ring

/-- For a symmetric band of half-width a, the relative excess of the wrong enhancement l over the first-order enhancement l·a/(a + u) is u/a, the phonon frequency divided by the half-width. -/
theorem symmetric_band_relative_excess_of_wrong_enhancement (u a l : ℝ) (hu : 0 < u) (ha : 0 < a) (hl : 0 < l) :
    l / (l * a / (a + u)) - 1 = u / a := by
  field_simp
  ring

end ElectronPhononMassEnhancementInA
